import Mathlib

/-!
# Subthreshold swing with interface traps behind a barrier

A transistor stack consists of gate, insulator, barrier, channel and an undoped layer on a grounded back plane. Traps at the insulator/barrier interface have a single level in equilibrium with the grounded source. The channel electrons follow Boltzmann statistics in one subband. The swing factor is dV_G/dψ_s, the derivative of gate voltage with respect to channel potential.

Per unit area, kd, kb and k0 are the capacitances of insulator, barrier and undoped layer, kt is that of the traps and ks that of the whole channel side. At the working point the trap level is half filled and the channel density is n*. With v = kT/q and N_t traps per area, kn = qn*/v and kv = qN_t/v. The changes of channel and interface potential from the working point, divided by v, are x and yy; ff is the trap occupation.
-/

open Real

namespace SubthresholdSwingWithInterfaceTrapsBehind

/-- The derivative of the explicit gate-voltage curve, in units of v, with respect to x is the general swing factor. In it the trap capacitance is kv·ff·(1 − ff) and the channel-side capacitance is k0 + kn·eˣ. -/
theorem deriv_gate_voltage_eq_swing_factor (kd kb k0 kn kv x yy ff : ℝ) (hkd : 0 < kd) (hkb : 0 < kb) (hk0 : 0 < k0) (hkn : 0 < kn)
    (hkv : 0 < kv) (eyy : yy = x + (k0 * x + kn * (exp x - 1)) / kb)
    (eff : ff = 1 / (1 + exp (-yy))) :
    deriv (fun x ↦ x + (k0 * x + kn * (exp x - 1)) / kb + (k0 * x + kn * (exp x - 1) + kv * (1 / (1 + exp (-(x + (k0 * x + kn * (exp x - 1)) / kb))) - 1 / 2)) / kd) x = (1 + kv * ff * (1 - ff) / kd) * (1 + (k0 + kn * exp x) / kb) + (k0 + kn * exp x) / kd := by
  subst eff eyy
  have hder : HasDerivAt (fun x ↦ x + (k0 * x + kn * (exp x - 1)) / kb + (k0 * x + kn * (exp x - 1) + kv * (1 / (1 + exp (-(x + (k0 * x + kn * (exp x - 1)) / kb))) - 1 / 2)) / kd) _ x :=
    ((hasDerivAt_id' _).fun_add ((((hasDerivAt_id' _).const_mul k0).fun_add (((hasDerivAt_id' _).exp.sub_const 1).const_mul kn)).div_const kb)).fun_add (((((hasDerivAt_id' _).const_mul k0).fun_add (((hasDerivAt_id' _).exp.sub_const 1).const_mul kn)).fun_add ((((hasDerivAt_const _ 1).fun_div (((hasDerivAt_id' _).fun_add ((((hasDerivAt_id' _).const_mul k0).fun_add (((hasDerivAt_id' _).exp.sub_const 1).const_mul kn)).div_const kb)).fun_neg.exp.const_add 1) (by positivity)).sub_const (1 / 2)).const_mul kv)).div_const kd)
  rw [hder.deriv]
  field_simp
  ring

/-- The general swing factor is the product of 1 + kt/kd, its form without channel-side capacitance, and the correction 1 + ks/kb + ks/(kd + kt). -/
theorem swing_factor_eq_trap_factor_mul_channel_factor (kd kb ks kt : ℝ) (hkd : 0 < kd) (hkb : 0 < kb) (hks : 0 < ks) (hkt : 0 < kt) :
    (1 + kt / kd) * (1 + ks / kb) + ks / kd = (1 + kt / kd) * (1 + ks / kb + ks / (kd + kt)) := by
  field_simp

/-- If the trap term kt/kd is converted to a trap capacitance with the series capacitance of insulator and barrier in place of kd, the result is kt·kb/(kb + kd). -/
theorem trap_capacitance_extracted_with_series_capacitance (kd kb kt : ℝ) (hkd : 0 < kd) (hkb : 0 < kb) (hkt : 0 < kt) :
    kt / kd * (kd * kb / (kd + kb)) = kt * kb / (kb + kd) := by
  field_simp
  ring

/-- Moving the trap capacitance kt from the insulator/barrier interface to the channel plane changes the swing factor by (kt/kb)(1 − ks/kd). -/
theorem swing_factor_difference_channel_traps_sub_interface_traps (kd kb ks kt : ℝ) (hkd : 0 < kd) (hkb : 0 < kb) (hks : 0 < ks) (hkt : 0 < kt) :
    1 + (ks + kt) * (1 / kb + 1 / kd) - ((1 + kt / kd) * (1 + ks / kb) + ks / kd) = kt / kb * (1 - ks / kd) := by
  ring

end SubthresholdSwingWithInterfaceTrapsBehind
